import Mathlib

/-!
# The p-wave density tail of a singly charged negative ion

Far from a singly charged negative ion, the outer electron sees no net charge. In Hartree atomic units, r is its distance from the nucleus, k = √(2I) the decay constant for removal energy I > 0, and x = k·r. For a p wave the radial function is R ∝ (e⁻ˣ/x)(1 + f₁/x + f₂/x² + f₃/x³ + …), and the density is proportional to R². The radial equation's recursion, taken as given, yields f₁ = 1, f₂ = c₃/2 and f₃ = c₄/3. Here c₃ = −(2/5)·s2·k and c₄ = −(ap/2)·k² are the dimensionless strengths of the quadrupole and polarisation potentials in a halide model: a p⁵ core coupled with the outer electron to ¹S. The symbol s2 is the p⁵ shell's mean-square radius, and ap the core's effective polarisability. Without these potentials, the force-free p wave is R ∝ e⁻ˣ(1 + 1/x)/x.
-/

open Real

namespace ThePWaveDensityTailOf

/-- For x > 0, the force-free p wave R = e⁻ˣ(1 + 1/x)/x has −(dR/dx)/R = 1 + (x + 2)/(x(x + 1)). This quantity is the local decay constant in units of k. -/
theorem force_free_p_wave_logarithmic_slope (x : ℝ) (hx : 0 < x) :
    (-deriv (fun x ↦ exp (-x) * (1 + 1 / x) / x) x) / (exp (-x) * (1 + 1 / x) / x) = 1 + (x + 2) / (x * (x + 1)) := by
  have hder : HasDerivAt (fun x ↦ exp (-x) * (1 + 1 / x) / x) _ x :=
    ((hasDerivAt_id' _).fun_neg.exp.fun_mul (((hasDerivAt_const _ 1).fun_div (hasDerivAt_id' _) (by positivity)).const_add 1)).fun_div (hasDerivAt_id' _) (by positivity)
  rw [hder.deriv]
  field_simp
  ring

/-- For positive r, k, s2 and ap, the centrifugal, quadrupole and polarisation terms 1/x + c₃/(2x²) + c₄/(3x³), with x = k·r, c₃ = −(2/5)·s2·k and c₄ = −(ap/2)·k², add up to 1/(k·r) − s2/(5k·r²) − ap/(6k·r³). -/
theorem halide_tail_corrections_in_terms_of_radius (r k s2 ap : ℝ) (hr : 0 < r) (hk : 0 < k) (hs2 : 0 < s2) (hap : 0 < ap) :
    1 / (k * r) + (-2) * s2 * k / 5 / (2 * (k * r) ^ 2) + (-ap) * k ^ 2 / 2 / (3 * (k * r) ^ 3) = 1 / (k * r) - s2 / (5 * k * r ^ 2) - ap / (6 * k * r ^ 3) := by
  field_simp
  ring

end ThePWaveDensityTailOf
